import Mathlib

/-!
# Defect density and level shifts in the defect-pool model

In the defect-pool model, a dangling bond holds 0, 1 or 2 electrons (D⁺, D⁰, D⁻), with degeneracies 1, 2, 1 and energies 0, y, 2y+u. Here y is the D⁰/D⁺ level and f the Fermi level, both measured from the valence-band edge; u is the correlation energy and tt the thermal energy. The equilibrium weights are 1, a1, a2, with sum Zs; ns is the mean occupation. The defect's chemical potential is μ = f − tt·ln Zs. The assumed defect density per unit energy is N = A·exp[−(y−p)²/(2sg²) − μ/es], with pool centre p, pool standard deviation sg, constant energy scale es and constant prefactor A. The symbol k stands for an electron number. Mistaking y for the D⁻/D⁰ level gives energies 0, y−u, 2y−u, weights 1, b1, b2 and density Ñ, with lnNsw = ln(Ñ/A). The theorems take all parameters and y positive.
-/

open Real

namespace DefectDensityAndLevelShiftsIn

/-- The Gaussian pool exponent minus k·y/es equals a Gaussian exponent of the same standard deviation centred at p − k·sg²/es, plus terms independent of y. -/
theorem linear_term_shifts_gaussian_pool_centre (y p sg es k : ℝ) (hy : 0 < y) (hp : 0 < p) (hsg : 0 < sg) (hes : 0 < es) (hk : 0 < k) :
    (-(y - p) ^ 2) / (2 * sg ^ 2) - k * y / es = (-(y - p + k * sg ^ 2 / es) ^ 2) / (2 * sg ^ 2) - k * p / es + k ^ 2 * (sg ^ 2 / es) / (2 * es) := by
  field_simp
  ring

/-- The derivative of the defect's chemical potential μ with respect to the one-electron level y equals the mean occupation ns. -/
theorem chemical_potential_slope_eq_mean_occupation (y u f tt a1 a2 Zs ns : ℝ) (hy : 0 < y) (hu : 0 < u) (hf : 0 < f) (htt : 0 < tt)
    (ea1 : a1 = 2 * exp ((f - y) / tt)) (ea2 : a2 = exp ((2 * f - 2 * y - u) / tt))
    (eZs : Zs = 1 + a1 + a2) (ens : ns = (a1 + 2 * a2) / Zs) :
    deriv (fun y ↦ f - tt * log (1 + 2 * exp ((f - y) / tt) + exp ((2 * f - 2 * y - u) / tt))) y = ns := by
  subst ens eZs ea2 ea1
  have hder : HasDerivAt (fun y ↦ f - tt * log (1 + 2 * exp ((f - y) / tt) + exp ((2 * f - 2 * y - u) / tt))) _ y :=
    ((((((((hasDerivAt_id' _).const_sub f).div_const tt).exp.const_mul 2).const_add 1).fun_add (((((hasDerivAt_id' _).const_mul 2).const_sub (2 * f)).sub_const u).div_const tt).exp).log (by positivity)).const_mul tt).const_sub f
  rw [hder.deriv]
  field_simp
  ring

/-- The derivative of ln(N/A) with respect to the one-electron level y is −(y − p)/sg² − ns/es. -/
theorem log_defect_density_slope_in_level (y p sg es u f tt a1 a2 Zs ns : ℝ) (hy : 0 < y) (hp : 0 < p) (hsg : 0 < sg)
    (hes : 0 < es) (hu : 0 < u) (hf : 0 < f) (htt : 0 < tt)
    (ea1 : a1 = 2 * exp ((f - y) / tt)) (ea2 : a2 = exp ((2 * f - 2 * y - u) / tt))
    (eZs : Zs = 1 + a1 + a2) (ens : ns = (a1 + 2 * a2) / Zs) :
    deriv (fun y ↦ (-(y - p) ^ 2) / (2 * sg ^ 2) - (f - tt * log (1 + 2 * exp ((f - y) / tt) + exp ((2 * f - 2 * y - u) / tt))) / es) y = (-(y - p)) / sg ^ 2 - ns / es := by
  subst ens eZs ea2 ea1
  have hder : HasDerivAt (fun y ↦ (-(y - p) ^ 2) / (2 * sg ^ 2) - (f - tt * log (1 + 2 * exp ((f - y) / tt) + exp ((2 * f - 2 * y - u) / tt))) / es) _ y :=
    ((((hasDerivAt_id' _).sub_const p).fun_pow 2).fun_neg.div_const (2 * sg ^ 2)).fun_sub ((((((((((hasDerivAt_id' _).const_sub f).div_const tt).exp.const_mul 2).const_add 1).fun_add (((((hasDerivAt_id' _).const_mul 2).const_sub (2 * f)).sub_const u).div_const tt).exp).log (by positivity)).const_mul tt).const_sub f).div_const es)
  rw [hder.deriv]
  field_simp
  ring

/-- When y is mistaken for the D⁻/D⁰ level, the resulting ln(Ñ/A) at Fermi level f equals u/es plus the correct ln(N/A) at Fermi level f + u, for the same y. -/
theorem misread_level_shifts_fermi_level_and_rescales_density (y p sg es u f tt b1 b2 lnNsw : ℝ) (hy : 0 < y) (hp : 0 < p) (hsg : 0 < sg)
    (hes : 0 < es) (hu : 0 < u) (hf : 0 < f) (htt : 0 < tt)
    (eb1 : b1 = 2 * exp ((f - (y - u)) / tt)) (eb2 : b2 = exp ((2 * f - (2 * y - u)) / tt))
    (elnNsw : lnNsw = (-(y - p) ^ 2) / (2 * sg ^ 2) - (f - tt * log (1 + b1 + b2)) / es) :
    lnNsw = u / es + ((-(y - p) ^ 2) / (2 * sg ^ 2) - (f + u - tt * log (1 + 2 * exp ((f + u - y) / tt) + exp ((2 * (f + u) - 2 * y - u) / tt))) / es) := by
  subst elnNsw eb2 eb1
  ring

end DefectDensityAndLevelShiftsIn
